import Mathlib

/-!
# Excluded volume and geometry of silver-coated flakes in a conductive adhesive

Conducting flakes in an insulating adhesive are modelled as identical, interpenetrating cylinders, randomly placed and isotropically oriented. Ds is their diameter and ts their thickness, both including a uniform silver coating of thickness hs on a copper core. The excluded volume is the volume of centre positions at which one flake touches another.

Thin flakes touch when their mid-plane discs, of radius R = Ds/2, intersect. For two discs, ga is the angle between them, and b1 and b2 are the signed distances from their centres to the line where their planes meet.

Two formulas are taken as given. Discs have excluded volume 4πR³ sin ga. Full cylinders have mean excluded volume 2v + S·w, with v the volume, S the surface area and w the mean width of one cylinder (Isihara–Hadwiger formula).
-/

open Real

namespace ExcludedVolumeAndGeometryOfSilver

/-- The prefactor 4πR³ of the excluded volume of two discs equals π·Ds³/2 for R = Ds/2. -/
theorem disc_excluded_volume_prefactor_in_diameter (Ds : ℝ) (hDs : 0 < Ds) :
    4 * π * (Ds / 2) ^ 3 = π * Ds ^ 3 / 2 := by
  ring

/-- The separation (ξ, b1 − b2 cos ga, −b2 sin ga) of two disc centres, where ξ is their offset along the line in which the planes meet, has scalar product −b1 sin ga with the second disc's normal (0, −sin ga, cos ga). -/
theorem centre_separation_along_second_normal (ga b1 b2 : ℝ) (hga : 0 < ga) :
    (b1 - b2 * cos ga) * (-sin ga) + (-b2) * sin ga * cos ga = (-b1) * sin ga := by
  ring

/-- Two cubes of edge Ds/(6√6) that share a face form a 2 × 1 × 1 box whose diagonal is one third of the disc radius Ds/2. -/
theorem diagonal_of_two_adjacent_cubes_eq_third_of_radius (Ds : ℝ) (hDs : 0 < Ds) :
    √(2 ^ 2 + 1 + 1) * Ds / (6 * √6) = Ds / 2 / 3 := by
  field_simp
  ring

/-- With v = π·Ds²·ts/4, S = π·Ds²/2 + π·Ds·ts and w = ts/2 + π·Ds/4, the mean excluded volume 2v + S·w of two cylinders expands to π²·Ds³/8 + (π(π + 3)/4)·Ds²·ts + (π/2)·Ds·ts². -/
theorem cylinder_mean_excluded_volume_expanded (Ds ts : ℝ) (hDs : 0 < Ds) (hts : 0 < ts) :
    2 * (π * Ds ^ 2 * ts / 4) + (π * Ds ^ 2 / 2 + π * Ds * ts) * (ts / 2 + π * Ds / 4) = π ^ 2 * Ds ^ 3 / 8 + π * (π + 3) / 4 * Ds ^ 2 * ts + π / 2 * Ds * ts ^ 2 := by
  ring

/-- The expanded mean excluded volume of two cylinders equals the thin-disc value π²·Ds³/8 times the factor 1 + (2(π + 3)/π)·x + (4/π)·x², where x = ts/Ds. -/
theorem cylinder_mean_excluded_volume_eq_disc_value_times_shape_factor (Ds ts : ℝ) (hDs : 0 < Ds) (hts : 0 < ts) :
    π ^ 2 * Ds ^ 3 / 8 + π * (π + 3) / 4 * Ds ^ 2 * ts + π / 2 * Ds * ts ^ 2 = π ^ 2 * Ds ^ 3 / 8 * (1 + 2 * (π + 3) / π * (ts / Ds) + 4 / π * (ts / Ds) ^ 2) := by
  field_simp
  ring

/-- For a cylindrical copper core of diameter Ds − 2hs and thickness ts − 2hs, the silver share of the flake, one minus the ratio of core volume to flake volume, equals 1 − (1 − 2hs/Ds)²·(1 − 2hs/ts). -/
theorem silver_share_of_flake_volume (Ds ts hs : ℝ) (hDs : 0 < Ds) (hts : 0 < ts) (hhs : 0 < hs) :
    1 - π * (Ds - 2 * hs) ^ 2 * (ts - 2 * hs) / 4 / (π * Ds ^ 2 * ts / 4) = 1 - (1 - 2 * hs / Ds) ^ 2 * (1 - 2 * hs / ts) := by
  field_simp

end ExcludedVolumeAndGeometryOfSilver
